import Mathlib

/-!
# Scattering function of a binary liquid or glassy metal

Conduction electrons scatter weakly and elastically from the static ions of a disordered, isotropic binary metal. A fraction y of the ions is of species 2, the rest of species 1. At wavenumber transfer q, v1 and v2 are the real form factors of the two species, and a11, a22 and a12 are the Faber–Ziman partial structure factors. FZ is the scattering function: the configuration average of |∑ⱼ vⱼ exp(−i q·Rⱼ)|² divided by the number of ions, with vⱼ the form factor of the ion at Rⱼ. The mean form factor is vb = (1 − y)·v1 + y·v2, and the contrast is dv = v1 − v2.

In the random-mixture theorem, k is the common value of the three partial structure factors. In the theorem on the damped sine, which serves the Fourier transform of an ion's Coulomb tail, k is the wavenumber transfer, r the distance from the ion's centre and mu1 the decay constant of the convergence factor exp(−mu1·r).
-/

open Real

namespace ScatteringFunctionOfABinaryLiquid

/-- The self terms and the distinct-pair terms add up to the Faber–Ziman form of the scattering function. -/
theorem self_and_distinct_terms_sum_to_faber_ziman (y v1 v2 a11 a22 a12 FZ : ℝ) (hy : 0 < y)
    (eFZ : FZ = (1 - y) * v1 ^ 2 * (1 - (1 - y) + (1 - y) * a11) + y * v2 ^ 2 * (1 - y + y * a22) + 2 * y * (1 - y) * v1 * v2 * (a12 - 1)) :
    (1 - y) * v1 ^ 2 + y * v2 ^ 2 + (1 - y) ^ 2 * v1 ^ 2 * (a11 - 1) + y ^ 2 * v2 ^ 2 * (a22 - 1) + 2 * y * (1 - y) * v1 * v2 * (a12 - 1) = FZ := by
  subst eFZ
  ring

/-- The Faber–Ziman scattering function is the sum of a term in the squared mean form factor, a term in the squared contrast, and a cross term in their product. -/
theorem scattering_function_by_mean_and_contrast (y v1 v2 a11 a22 a12 FZ dv vb : ℝ) (hy : 0 < y)
    (eFZ : FZ = (1 - y) * v1 ^ 2 * (1 - (1 - y) + (1 - y) * a11) + y * v2 ^ 2 * (1 - y + y * a22) + 2 * y * (1 - y) * v1 * v2 * (a12 - 1))
    (edv : dv = v1 - v2) (evb : vb = (1 - y) * v1 + y * v2) :
    FZ = vb ^ 2 * ((1 - y) ^ 2 * a11 + y ^ 2 * a22 + 2 * y * (1 - y) * a12) + 2 * vb * dv * y * (1 - y) * ((1 - y) * (a11 - a12) - y * (a22 - a12)) + dv ^ 2 * y * (1 - y) * (1 + y * (1 - y) * (a11 + a22 - 2 * a12)) := by
  subst evb edv eFZ
  ring

/-- When the three partial structure factors are equal, the Faber–Ziman expression becomes the structural term k·vb² plus the Nordheim term y·(1 − y)·dv². -/
theorem random_mixture_structural_plus_nordheim (k y v1 v2 dv vb : ℝ) (hk : 0 < k) (hy : 0 < y) (edv : dv = v1 - v2)
    (evb : vb = (1 - y) * v1 + y * v2) :
    (1 - y) * v1 ^ 2 * (1 - (1 - y) + (1 - y) * k) + y * v2 ^ 2 * (1 - y + y * k) + 2 * y * (1 - y) * v1 * v2 * (k - 1) = k * vb ^ 2 + y * (1 - y) * dv ^ 2 := by
  subst evb edv
  ring

/-- The derivative with respect to r of −exp(−mu1·r)·(mu1·sin(k·r) + k·cos(k·r))/(mu1² + k²) is the damped sine exp(−mu1·r)·sin(k·r). -/
theorem deriv_antiderivative_of_damped_sine (k mu1 r : ℝ) (hk : 0 < k) (hmu1 : 0 < mu1) (hr : 0 < r) :
    deriv (fun r ↦ (-exp ((-mu1) * r)) * (mu1 * sin (k * r) + k * cos (k * r)) / (mu1 ^ 2 + k ^ 2)) r = exp ((-mu1) * r) * sin (k * r) := by
  have hder : HasDerivAt (fun r ↦ (-exp ((-mu1) * r)) * (mu1 * sin (k * r) + k * cos (k * r)) / (mu1 ^ 2 + k ^ 2)) _ r :=
    (((hasDerivAt_id' _).const_mul (-mu1)).exp.fun_neg.fun_mul ((((hasDerivAt_id' _).const_mul k).sin.const_mul mu1).fun_add (((hasDerivAt_id' _).const_mul k).cos.const_mul k))).div_const (mu1 ^ 2 + k ^ 2)
  rw [hder.deriv]
  field_simp
  ring

end ScatteringFunctionOfABinaryLiquid
